import Mathlib

/-!
# Electron repulsion in the p shell and the gap between 3s²3p² and 3p⁴ in silicon

Silicon's four valence electrons occupy fixed 3s and 3p orbitals sharing one radial function, outside a frozen core. The Hamiltonian is nonrelativistic and spin-free. The one-electron energies are hs and hp. In terms of Slater integrals Fᵏ, f0=F⁰, f2=F²/25, and g=F¹/3 is the 3s–3p exchange integral.

For p orbitals labelled by m, the Coulomb and exchange integrals are taken as given: J(1,1)=J(1,−1)=f0+f2, J(1,0)=f0−2·f2, J(0,0)=f0+4·f2, K(1,0)=3·f2, K(1,−1)=6·f2, unchanged when both m reverse sign. An electron pair contributes J for opposite spins and J−K for parallel spins.

A 3s²3p² determinant has energy C=2·hs+2·hp+5·f0−2·g plus the pair energy of its p electrons. A 3p⁴ determinant has energy 4·hp+U plus the pair energy of its two holes, where U is the repulsion between one p spin orbital and the other five.
-/

open Real

namespace ElectronRepulsionInThePShell

/-- The repulsions between a spin orbital with m = 1 and the other five of a full p shell, J(1,1) + (2·J(1,0) − K(1,0)) + (2·J(1,−1) − K(1,−1)), add up to 5·f0 − 10·f2. -/
theorem full_p_shell_repulsion_of_m_one_spin_orbital (f0 f2 : ℝ) (hf0 : 0 < f0) (hf2 : 0 < f2) :
    f0 + f2 + (2 * (f0 - 2 * f2) - 3 * f2) + (2 * (f0 + f2) - 6 * f2) = 5 * f0 - 10 * f2 := by
  ring

/-- The repulsions between a spin orbital with m = 0 and the other five of a full p shell, J(0,0) + 2·(2·J(1,0) − K(1,0)), add up to 5·f0 − 10·f2. -/
theorem full_p_shell_repulsion_of_m_zero_spin_orbital (f0 f2 : ℝ) (hf0 : 0 < f0) (hf2 : 0 < f2) :
    f0 + 4 * f2 + 2 * (2 * (f0 - 2 * f2) - 3 * f2) = 5 * f0 - 10 * f2 := by
  ring

/-- With U = 5·f0 − 10·f2, the constant 4·hp + U of 3p⁴ minus the constant C of 3s²3p² equals 2·(hp − hs) + 2·g − 10·f2. -/
theorem gap_between_p4_and_s2p2_configuration_constants (f0 f2 g hs hp : ℝ) (hf0 : 0 < f0) (hf2 : 0 < f2) (hg : 0 < g) (hhs : 0 < hs)
    (hhp : 0 < hp) :
    4 * hp + (5 * f0 - 10 * f2) - (2 * hs + 2 * hp + 5 * f0 - 2 * g) = 2 * (hp - hs) + 2 * g - 10 * f2 := by
  ring

end ElectronRepulsionInThePShell
